import Mathlib

/-!
# First-order errors of power, resistance and reactance from a V-I probe

A V-I probe measures voltage and current at one frequency at the input of a load with resistance Rr > 0 and reactance X. The reactance is written Xa where it is assumed positive (inductive load). The probe reports the voltage amplitude times 1 + a, the current amplitude times 1 + b, and the phase of the voltage relative to the current plus d, in radians. The average power is half the product of the peak amplitudes times the cosine of this phase, and the impedance is the ratio of the complex voltage and current amplitudes. The variable s scales the three errors together, from s = 0 (no error) to s = 1 (errors a, b and d). The differentiated functions are the ratios of reported to true values, and their derivatives with respect to s at s = 0 are the first-order relative errors.
-/

open Real

namespace FirstOrderErrorsOfPowerResistance

/-- To first order, the relative error of the reported power is the sum of the relative voltage and current amplitude errors, minus X/Rr times the phase error. -/
theorem power_relative_error_first_order (Rr d a b X : ℝ) (hRr : 0 < Rr) :
    deriv (fun s ↦ (1 + s * a) * (1 + s * b) * (cos (s * d) - X / Rr * sin (s * d))) 0 = a + b - X / Rr * d := by
  have hder : HasDerivAt (fun s ↦ (1 + s * a) * (1 + s * b) * (cos (s * d) - X / Rr * sin (s * d))) _ 0 :=
    ((((hasDerivAt_id' _).mul_const a).const_add 1).fun_mul (((hasDerivAt_id' _).mul_const b).const_add 1)).fun_mul (((hasDerivAt_id' _).mul_const d).cos.fun_sub (((hasDerivAt_id' _).mul_const d).sin.const_mul (X / Rr)))
  rw [hder.deriv]
  simp
  ring

/-- To first order, the relative error of the reported resistance is the relative voltage amplitude error minus the relative current amplitude error, minus X/Rr times the phase error. -/
theorem resistance_relative_error_first_order (Rr d a b X : ℝ) (hRr : 0 < Rr) (hne : 1 + 0 * b ≠ 0) :
    deriv (fun s ↦ (1 + s * a) / (1 + s * b) * (cos (s * d) - X / Rr * sin (s * d))) 0 = a - b - X / Rr * d := by
  have hder : HasDerivAt (fun s ↦ (1 + s * a) / (1 + s * b) * (cos (s * d) - X / Rr * sin (s * d))) _ 0 :=
    ((((hasDerivAt_id' _).mul_const a).const_add 1).fun_div (((hasDerivAt_id' _).mul_const b).const_add 1) (by positivity)).fun_mul (((hasDerivAt_id' _).mul_const d).cos.fun_sub (((hasDerivAt_id' _).mul_const d).sin.const_mul (X / Rr)))
  rw [hder.deriv]
  simp
  ring

/-- For an inductive load, the first-order relative error of the reported reactance is the relative voltage amplitude error minus the relative current amplitude error, plus Rr/Xa times the phase error. -/
theorem inductive_reactance_relative_error_first_order (Rr Xa d a b : ℝ) (hRr : 0 < Rr) (hXa : 0 < Xa) (hne : 1 + 0 * b ≠ 0) :
    deriv (fun s ↦ (1 + s * a) / (1 + s * b) * (cos (s * d) + Rr / Xa * sin (s * d))) 0 = a - b + Rr / Xa * d := by
  have hder : HasDerivAt (fun s ↦ (1 + s * a) / (1 + s * b) * (cos (s * d) + Rr / Xa * sin (s * d))) _ 0 :=
    ((((hasDerivAt_id' _).mul_const a).const_add 1).fun_div (((hasDerivAt_id' _).mul_const b).const_add 1) (by positivity)).fun_mul (((hasDerivAt_id' _).mul_const d).cos.fun_add (((hasDerivAt_id' _).mul_const d).sin.const_mul (Rr / Xa)))
  rw [hder.deriv]
  norm_num

end FirstOrderErrorsOfPowerResistance
